import Mathlib

/-!
# Orbital triplet with equal e and t₂ Jahn–Teller coupling: volume element and reduction factors

An orbital triplet couples linearly, with the same dimensionless strength kk, to harmonic e and t₂ modes of frequency ω. The five dimensionless mode coordinates form a symmetric traceless 3×3 matrix with eigenvalues lam1, lam2, lam3, parametrised by the vibrational coordinates ss and tt. The volume element is proportional to the product of the eigenvalue differences; wt = tt(3ss² − tt²) is its weight. At the trough of potential minima, the upper sheets lie Δ = (3kk²/2)ħω higher.

In the vibronic ground triplet, electronic operators of symmetry Γ are multiplied by reduction factors K(Γ). These obey 6K(T₁) = G and (15/2)K₂ = 3 + (3/4)G, where K₂ = K(E) = K(T₂) and G is the overlap between amplitudes on different sheets. For kk ≫ 1, G ≈ 8/(3kk⁴). These relations are taken as given; the theorems verify algebraic steps.
-/

open Real

namespace OrbitalTripletWithEqualEAnd

/-- For positive ss and tt, the eigenvalues lam1 = ss, lam2 = −ss/2 + √3·tt/2 and lam3 = −ss/2 − √3·tt/2 satisfy (lam1 − lam2)(lam1 − lam3)(lam2 − lam3) = (3√3/4)·wt, where wt = tt(3ss² − tt²). -/
theorem eigenvalue_difference_product_eq_volume_weight_multiple (ss tt lam1 lam2 lam3 wt : ℝ) (hss : 0 < ss) (htt : 0 < tt) (elam1 : lam1 = ss)
    (elam2 : lam2 = (-ss) / 2 + √3 * tt / 2) (elam3 : lam3 = (-ss) / 2 - √3 * tt / 2)
    (ewt : wt = tt * (3 * ss ^ 2 - tt ^ 2)) :
    (lam1 - lam2) * (lam1 - lam3) * (lam2 - lam3) = 3 * √3 / 4 * wt := by
  subst ewt elam3 elam2 elam1
  grind

/-- The expression 4/(9kk⁴), the leading strong-coupling term of K(T₁), equals (ħω/Δ)², where Δ/ħω = 3kk²/2 is the gap to the upper sheets. -/
theorem t1_factor_leading_term_eq_inverse_gap_squared (kk : ℝ) (hkk : 0 < kk) :
    4 / (9 * kk ^ 4) = (1 / (3 * kk ^ 2 / 2)) ^ 2 := by
  ring

/-- Inserting the leading strong-coupling overlap G = 8/(3kk⁴) into (3 + (3/4)G)/(15/2), the expression for K(E) = K(T₂), gives 2/5 + 4/(15kk⁴). -/
theorem e_t2_factor_from_leading_sheet_overlap (kk : ℝ) (hkk : 0 < kk) :
    (3 + 3 / 4 * 8 / (3 * kk ^ 4)) / (15 / 2) = 2 / 5 + 4 / (15 * kk ^ 4) := by
  ring

end OrbitalTripletWithEqualEAnd
